import Mathlib

/-!
# The dilute Fermi gas at second order: prefactors, quasiparticle interaction and energy denominator

A uniform, unpolarized gas of spin-1/2 fermions at zero temperature has a contact interaction between opposite spins with scattering length a > 0, treated to second order in L = k_F·a. Units are ħ = m = k_F = 1, so the kinetic energy is ε_k = k²/2, the coupling is g = 4πL, and the density per spin is n₀ = 1/(6π²). Momenta k and p scatter into k₁ and k₂, with p = k₁+k₂−k and on-shell energy denominator D = ε_k+ε_p−ε₁−ε₂. The variables kx, ky, k1x, k1y, k2x, k2y are the x and y components of k, k₁, k₂; z components are omitted. Φ is the response of the second-order quasiparticle energy to a change in the occupations of both spins, for two Fermi-surface momenta at angle θ, and Y = sin(θ/2).
-/

open Real

namespace TheDiluteFermiGasAtSecond

/-- The constant factors in the second-order occupation integral multiply to L²/π². They are g², the azimuthal angle 2π, the momentum measure 1/(2π)³, a factor 2 from using half the momentum transfer as variable, and 1/(8π²) from the density of particle–hole pairs. -/
theorem occupation_integral_prefactor (L : ℝ) (hL : 0 < L) :
    (4 * π * L) ^ 2 * 2 * π / (2 * π) ^ 3 * 2 / (8 * π ^ 2) = L ^ 2 / π ^ 2 := by
  field_simp
  ring

/-- For Y > 0 and Y ≠ 1, put ℓ = ln[(1+Y)/(1−Y)] and take the contributions χ = [1 + (1−Y²)ℓ/(2Y)]/(4π²) and B = (1 − Yℓ/2)/(2π²) as given. Then Φ = g²(2χ + B) equals 8L²[2 + (1−2Y²)ℓ/(2Y)]. -/
theorem quasiparticle_interaction_from_contributions (L Y : ℝ) (hL : 0 < L) (hY : 0 < Y) (hne : 1 - Y ≠ 0) :
    (4 * π * L) ^ 2 * (2 * (1 + (1 - Y ^ 2) / (2 * Y) * log ((1 + Y) / (1 - Y))) / (4 * π ^ 2) + (1 - Y / 2 * log ((1 + Y) / (1 - Y))) / (2 * π ^ 2)) = 8 * L ^ 2 * (2 + (1 - 2 * Y ^ 2) / (2 * Y) * log ((1 + Y) / (1 - Y))) := by
  field_simp
  ring

/-- For momenta in the xy plane with p = k₁ + k₂ − k, the on-shell energy denominator (k² + p² − k₁² − k₂²)/2 equals (k − k₁)·(k − k₂). -/
theorem planar_energy_denominator_eq_dot_product (k1x k1y k2x k2y kx ky : ℝ) :
    (kx ^ 2 + ky ^ 2 + (k1x + k2x - kx) ^ 2 + (k1y + k2y - ky) ^ 2 - k1x ^ 2 - k1y ^ 2 - k2x ^ 2 - k2y ^ 2) / 2 = (kx - k1x) * (kx - k2x) + (ky - k1y) * (ky - k2y) := by
  ring

/-- For momenta in the xy plane, the square of the incoming relative momentum (k − p)/2 = (2k − k₁ − k₂)/2 minus the square of the outgoing relative momentum (k₁ − k₂)/2 equals (k − k₁)·(k − k₂). -/
theorem planar_relative_momentum_squares_difference_eq_dot_product (k1x k1y k2x k2y kx ky : ℝ) :
    ((2 * kx - k1x - k2x) ^ 2 + (2 * ky - k1y - k2y) ^ 2) / 4 - ((k1x - k2x) ^ 2 + (k1y - k2y) ^ 2) / 4 = (kx - k1x) * (kx - k2x) + (ky - k1y) * (ky - k2y) := by
  ring

/-- The product g²n₀², which is the coefficient of 1/k⁴ in the large-momentum tail of the occupation, equals 4L²/(9π²). -/
theorem momentum_tail_leading_coefficient (L : ℝ) (hL : 0 < L) :
    (4 * π * L) ^ 2 / (6 * π ^ 2) ^ 2 = 4 * L ^ 2 / (9 * π ^ 2) := by
  field_simp
  ring

end TheDiluteFermiGasAtSecond
